import Mathlib

/-!
# Ligand binding polynomials in the potential gap between two metals

Metals A and B dissolve as A⁺ and B²⁺ in an ideal dilute solution at fixed temperature and pressure. A neutral ligand forms equilibrium complexes, each holding one metal ion, with up to two ligands on A⁺ and up to four on B²⁺. Concentrations are divided by 1 mol/L.

Here y is the free ligand concentration; p1, p2 are the cumulative formation constants of A's complexes with one and two ligands; g1, g2, g3, g4 are those of B's complexes with one to four ligands. The binding polynomials PA = 1 + p1·y + p2·y² and PB = 1 + g1·y + g2·y² + g3·y³ + g4·y⁴ each give the ratio of total dissolved metal to uncomplexed ion. At fixed dissolved totals, the gap between the two reversible potentials depends on the ligand only through PA²/PB. The theorems are algebraic steps rewriting this ratio.
-/

open Real

namespace LigandBindingPolynomialsInThePotential

/-- The square of A's binding polynomial is a quartic in the free ligand concentration y, with coefficients 1, 2·p1, p1² + 2·p2, 2·p1·p2 and p2² in ascending order. -/
theorem binding_polynomial_square_expansion (y p1 p2 PA : ℝ) (hy : 0 < y) (hp1 : 0 < p1) (hp2 : 0 < p2)
    (ePA : PA = 1 + p1 * y + p2 * y ^ 2) :
    PA ^ 2 = 1 + 2 * p1 * y + (p1 ^ 2 + 2 * p2) * y ^ 2 + 2 * p1 * p2 * y ^ 3 + p2 ^ 2 * y ^ 4 := by
  subst ePA
  ring

/-- The ratio PA²/PB is the mean of the five constants 1, 2·p1/g1, (p1² + 2·p2)/g2, 2·p1·p2/g3 and p2²/g4, weighted by 1/PB, g1·y/PB, g2·y²/PB, g3·y³/PB and g4·y⁴/PB. These weights are the fractions of dissolved B that carry zero to four ligands. -/
theorem binding_ratio_as_weighted_mean (y p1 p2 g1 g2 g3 g4 PA PB : ℝ) (hy : 0 < y) (hp1 : 0 < p1) (hp2 : 0 < p2) (hg1 : 0 < g1)
    (hg2 : 0 < g2) (hg3 : 0 < g3) (hg4 : 0 < g4) (ePA : PA = 1 + p1 * y + p2 * y ^ 2)
    (ePB : PB = 1 + g1 * y + g2 * y ^ 2 + g3 * y ^ 3 + g4 * y ^ 4) :
    PA ^ 2 / PB = (1 + 2 * p1 / g1 * g1 * y + (p1 ^ 2 + 2 * p2) / g2 * g2 * y ^ 2 + 2 * p1 * p2 / g3 * g3 * y ^ 3 + p2 ^ 2 / g4 * g4 * y ^ 4) / PB := by
  subst ePB ePA
  field_simp
  ring

end LigandBindingPolynomialsInThePotential
